import Mathlib

/-!
# Threshold shift in a nanosheet nMOS: its mean and the relative difference of its variance from the fresh variance

Positive bias stress shifts the threshold voltage of a nanosheet nMOS transistor. The number of trapped charges is Poisson distributed with mean q, and each charge raises the threshold by an exponentially distributed step of mean s. The steps and the number of charges are independent of one another. The moment generating function of the total shift, with argument b, is then exp(q(1/(1 − s b) − 1)) for s b < 1.

Variances are taken over nominally identical devices. Ss is the gate area, the summed perimeter of the sheets times the gate length. The fresh threshold has variance As²/Ss, which defines the coefficient As. The mean step is s = hs/Ss, which defines hs, and ms = q s is the mean shift. The variance of the shift is 2 hs ms/Ss.
-/

open Real

namespace ThresholdShiftInANanosheetNmos

/-- The derivative of the shift's moment generating function with respect to b, taken at b = 0, is q s, the mean number of trapped charges times the mean step. -/
theorem deriv_shift_mgf_at_zero_eq_mean_count_mul_mean_step (s q : ℝ) (hs : 0 < s) (hq : 0 < q) (hne : 1 - s * 0 ≠ 0) :
    deriv (fun b ↦ exp (q * (1 / (1 - s * b) - 1))) 0 = q * s := by
  have hder : HasDerivAt (fun b ↦ exp (q * (1 / (1 - s * b) - 1))) _ 0 :=
    ((((hasDerivAt_const _ 1).fun_div (((hasDerivAt_id' _).const_mul s).const_sub 1) (by positivity)).sub_const 1).const_mul q).exp
  rw [hder.deriv]
  norm_num

/-- The variance of the shift minus the variance of the fresh threshold, divided by the variance of the fresh threshold, equals 2 hs ms/As² − 1. -/
theorem relative_difference_of_shift_variance_from_fresh_variance (As hs ms Ss : ℝ) (hAs : 0 < As) (hhs : 0 < hs) (hms : 0 < ms) (hSs : 0 < Ss) :
    (2 * hs * ms / Ss - As ^ 2 / Ss) / (As ^ 2 / Ss) = 2 * hs * ms / As ^ 2 - 1 := by
  field_simp

end ThresholdShiftInANanosheetNmos
